import Mathlib

/-!
# Impurity profile in a rod after a single molten-zone pass

A molten zone of fixed length passes once along a rod of constant cross-section with a uniform initial impurity concentration. The melt is well mixed, solid and melt have equal density, nothing diffuses in the solid, and nothing escapes to the gas. The symbol k is the constant ratio of the impurity concentration in the freezing solid to that in the melt. The position xi is the distance from the start of the rod divided by the zone length, and N is the rod length divided by the zone length. The relative concentration f is the concentration in the refrozen solid divided by the initial one. Before the last zone, which begins at xi = N − 1, the profile is f = 1 − (1 − k)·exp(−k·xi).
-/

open Real

namespace ImpurityProfileInARodAfter

/-- At every xi > 0, the derivative of the profile 1 − (1 − k)·exp(−k·xi) with respect to xi is k·(1 − f), where f is the relative concentration at that position. -/
theorem profile_slope_eq_k_mul_one_sub_concentration (k xi f : ℝ) (hk : 0 < k) (hxi : 0 < xi) (ef : f = 1 - (1 - k) * exp ((-k) * xi)) :
    deriv (fun xi ↦ 1 - (1 - k) * exp ((-k) * xi)) xi = k * (1 - f) := by
  subst ef
  have hder : HasDerivAt (fun xi ↦ 1 - (1 - k) * exp ((-k) * xi)) _ xi :=
    (((hasDerivAt_id' _).const_mul (-k)).exp.const_mul (1 - k)).const_sub 1
  rw [hder.deriv]
  ring

/-- At the start of the rod, xi = 0, the profile gives the relative concentration k. -/
theorem profile_at_start_eq_k (k : ℝ) (hk : 0 < k) :
    1 - (1 - k) * exp ((-k) * 0) = k := by
  norm_num

/-- At the start of the rod, the derivative of the profile with respect to xi is k·(1 − k). -/
theorem profile_slope_at_start (k : ℝ) (hk : 0 < k) :
    deriv (fun xi ↦ 1 - (1 - k) * exp ((-k) * xi)) 0 = k * (1 - k) := by
  have hder : HasDerivAt (fun xi ↦ 1 - (1 - k) * exp ((-k) * xi)) _ 0 :=
    (((hasDerivAt_id' _).const_mul (-k)).exp.const_mul (1 - k)).const_sub 1
  rw [hder.deriv]
  simp
  ring

/-- The tangent to the profile at the start of the rod, k + k·(1 − k)·xi, has the value 1 at xi = 1/k. -/
theorem initial_tangent_eq_one_at_inv_k (k : ℝ) (hk : 0 < k) :
    k + k * (1 - k) * (1 / k) = 1 := by
  field_simp
  ring

end ImpurityProfileInARodAfter
